import Mathlib

/-!
# Denominator of a third-order low-pass filter

A third-order low-pass filter section has the transfer function H = 1/((1 + p)(1 + p + p²)), the ratio of output to input for signals that vary as exp(st). Here p = s/ω₀ is the variable s divided by the fixed angular frequency ω₀ > 0 that sets the frequency scale of the section. The expansion of the denominator is stated for real p.

For a steady sinusoid of angular frequency ω, s = iω and p = ix, where x = ω/ω₀ is the positive, dimensionless frequency. The denominator then has the real part 1 − 2x² and the imaginary part 2x − x³.
-/

open Real

namespace DenominatorOfAThirdOrderLow

/-- For real p, the denominator (1 + p)(1 + p + p²) of the transfer function expands to the cubic 1 + 2p + 2p² + p³. -/
theorem denominator_expansion (p : ℝ) :
    (1 + p) * (1 + p + p ^ 2) = 1 + 2 * p + 2 * p ^ 2 + p ^ 3 := by
  ring

/-- At the dimensionless frequency x, the squares of the denominator's real part 1 − 2x² and imaginary part 2x − x³ add up to 1 + x⁶. -/
theorem denominator_re_sq_add_im_sq (x : ℝ) (hx : 0 < x) :
    (1 - 2 * x ^ 2) ^ 2 + (2 * x - x ^ 3) ^ 2 = 1 + x ^ 6 := by
  ring

end DenominatorOfAThirdOrderLow
